import Mathlib

/-!
# Liquidus gradient ahead of a planar solidification front

A dilute binary alloy solidifies steadily with a planar front moving at speed v; z is the distance from the front into the liquid. The premises are diffusion without flow in a deep melt, equal molar volumes, local equilibrium at the front, and dilute ideal phases. Here d is the solute diffusion coefficient in the liquid, q < 1 the partition coefficient, and cc the solute atomic fraction far from the front, with cc/q ≪ 1.

The solute profile in the liquid is C(z) = cc·[1 + ((1 − q)/q)·exp(−v·z/d)]. To first order, the liquidus temperature is Tₘ − a·(1 − q)·C, where a = R·Tₘ²/L, with R the gas constant, Tₘ the solvent's melting temperature and L its molar heat of fusion. The temperature scale of constitutional supercooling is ΔT₀ = a·cc·(1 − q)²/q.
-/

open Real

namespace LiquidusGradientAheadOfAPlanar

/-- The liquidus temperature relative to Tₘ, −a·(1 − q)·C(z), has derivative v·a·cc·(1 − q)²/(q·d) with respect to z at the front, z = 0. -/
theorem liquidus_gradient_at_front (v d q cc a : ℝ) (hv : 0 < v) (hd : 0 < d) (hq : 0 < q) (hcc : 0 < cc) (ha : 0 < a) :
    deriv (fun z ↦ (-a) * (1 - q) * (cc * (1 + (1 - q) / q * exp ((-v) * z / d)))) 0 = v * a * cc * (1 - q) ^ 2 / (q * d) := by
  have hder : HasDerivAt (fun z ↦ (-a) * (1 - q) * (cc * (1 + (1 - q) / q * exp ((-v) * z / d)))) _ 0 :=
    ((((((hasDerivAt_id' _).const_mul (-v)).div_const d).exp.const_mul ((1 - q) / q)).const_add 1).const_mul cc).const_mul ((-a) * (1 - q))
  rw [hder.deriv]
  simp
  ring

/-- For a positive partition coefficient q, the factor (1 − q)²/q in the temperature scale ΔT₀ equals 1/q − 2 + q. -/
theorem supercooling_scale_partition_factor_expanded (q : ℝ) (hq : 0 < q) :
    (1 - q) ^ 2 / q = 1 / q - 2 + q := by
  field_simp
  ring

end LiquidusGradientAheadOfAPlanar
